import Mathlib

/-!
# Hydrogen bridges in amorphous silicon oxide

In an amorphous silicon oxide, a site between two silicon atoms holds either an oxygen atom or a hydrogen atom, the latter called a hydrogen bridge. Each site exchanges atoms with reservoirs at temperature T. The formation energy E of a bridge is the site's free energy with hydrogen minus that with oxygen, plus the chemical potential of oxygen minus that of hydrogen. The statistical weight of the bridge relative to oxygen is then exp(−E/(kT)), where k is Boltzmann's constant.

For a single site, y is E/(kT). Across the oxide, the formation energies x follow a normal distribution with mean m and standard deviation w, and b is 1/(kT).
-/

open Real

namespace HydrogenBridgesInAmorphousSiliconOxide

/-- The sum of a site's two weights, relative to that of oxygen, is 1 + exp(−y). The negative derivative of its logarithm with respect to y is 1/(1 + exp(y)), the probability that the site holds a bridge. -/
theorem neg_deriv_log_weight_sum_eq_bridge_probability (y : ℝ) (hy : 0 < y) :
    -deriv (fun y ↦ log (1 + exp (-y))) y = 1 / (1 + exp y) := by
  have hder : HasDerivAt (fun y ↦ log (1 + exp (-y))) _ y :=
    ((hasDerivAt_id' _).fun_neg.exp.const_add 1).log (by positivity)
  rw [hder.deriv]
  simp only [Real.exp_add, Real.exp_sub, Real.exp_neg]
  field_simp
  ring

/-- The exponent of the normal distribution of site energies times the Boltzmann factor exp(−b x) is that of a Gaussian with the same width w, centred on m − b w², plus the terms −b m + b² w²/2, which do not depend on x. -/
theorem gaussian_boltzmann_exponent_complete_square (x b m w : ℝ) (hb : 0 < b) (hm : 0 < m) (hw : 0 < w) :
    (-(x - m) ^ 2) / (2 * w ^ 2) - b * x = (-(x - m + b * w ^ 2) ^ 2) / (2 * w ^ 2) - b * m + b ^ 2 * w ^ 2 / 2 := by
  field_simp
  ring

end HydrogenBridgesInAmorphousSiliconOxide
